import Mathlib

/-!
# Energies of repulsively bound atom pairs in a one-dimensional optical lattice

Two identical atoms occupy an infinite single-band chain with nearest-neighbour hopping t and unit spacing. At total quasimomentum K, their relative motion in the separation r has the effective hopping J = 2t·cos(K/2). Energies count from the band centre.

Bosons with on-site interaction U form a bound pair of energy Es = √(U² + 4J²), with same-site probability U/Es.

For spinless fermions with neighbour interaction V, the relative wavefunction vanishes at r = 0 and is taken as ys^(r−1) for r ≥ 1, so ys is the ratio of successive amplitudes. The Schrödinger equation gives the energy as −J(ys + 1/ys) for r ≥ 2 and as V − J·ys for r = 1. The ratio ys = −J/V describes a bound pair when |ys| < 1.

These expressions are premises. The theorems assume J > 0 and repulsion, U > 0 or V > 0.
-/

open Real

namespace EnergiesOfRepulsivelyBoundAtomPairs

/-- For the amplitude ratio ys = −J/V, the fermion energy expression −J(ys + 1/ys), which applies beyond neighbouring sites, equals V + J²/V. -/
theorem fermion_pair_energy_from_free_hopping (J V ys : ℝ) (hJ : 0 < J) (hV : 0 < V) (hne : ys ≠ 0) (eys : ys = (-J) / V) :
    (-J) * (ys + 1 / ys) = V + J ^ 2 / V := by
  subst eys
  field_simp
  ring

/-- For the amplitude ratio ys = −J/V, the fermion energy expression V − J·ys, which applies on neighbouring sites, equals V + J²/V. -/
theorem fermion_pair_energy_from_neighbouring_sites (J V ys : ℝ) (hJ : 0 < J) (hV : 0 < V) (eys : ys = (-J) / V) :
    V - J * ys = V + J ^ 2 / V := by
  subst eys
  ring

/-- At fixed U, the relative sensitivity of the boson pair energy to the effective hopping, (J/Es)·∂Es/∂J, equals 1 − (U/Es)², one minus the square of the same-site probability. -/
theorem boson_pair_energy_relative_sensitivity_to_hopping (J U Es : ℝ) (hJ : 0 < J) (hU : 0 < U) (eEs : Es = √(U ^ 2 + 4 * J ^ 2)) :
    J * deriv (fun J ↦ √(U ^ 2 + 4 * J ^ 2)) J / Es = 1 - (U / Es) ^ 2 := by
  subst eEs
  have hder : HasDerivAt (fun J ↦ √(U ^ 2 + 4 * J ^ 2)) _ J :=
    ((((hasDerivAt_id' _).fun_pow 2).const_mul 4).const_add (U ^ 2)).sqrt (by positivity)
  rw [hder.deriv]
  field_simp
  rw [Real.sq_sqrt (by positivity)]
  ring

/-- At fixed U, the derivative of the boson pair energy Es = √(U² + 4J²) with respect to the effective hopping J is 4J/Es. -/
theorem boson_pair_energy_derivative_wrt_hopping (J U Es : ℝ) (hJ : 0 < J) (hU : 0 < U) (eEs : Es = √(U ^ 2 + 4 * J ^ 2)) :
    deriv (fun J ↦ √(U ^ 2 + 4 * J ^ 2)) J = 4 * J / Es := by
  subst eEs
  have hder : HasDerivAt (fun J ↦ √(U ^ 2 + 4 * J ^ 2)) _ J :=
    ((((hasDerivAt_id' _).fun_pow 2).const_mul 4).const_add (U ^ 2)).sqrt (by positivity)
  rw [hder.deriv]
  ring

/-- The square of the fermion pair energy V + J²/V equals V² + 2J² + J⁴/V². -/
theorem fermion_pair_energy_squared (J V : ℝ) (hJ : 0 < J) (hV : 0 < V) :
    (V + J ^ 2 / V) ^ 2 = V ^ 2 + 2 * J ^ 2 + J ^ 4 / V ^ 2 := by
  field_simp
  ring

end EnergiesOfRepulsivelyBoundAtomPairs
